import Mathlib

/-!
# Limit temperature rises and adiabatic temperature rise of fuel blends in air

A blend of fuel gases burns completely in excess air, adiabatically and at constant pressure. Heat capacities do not depend on temperature.

For two fuels, p and q are their amounts in moles, and v1 and v2 are their mole fractions in the blend. Each fuel alone in air has the lower flammability limit l1 or l2 (a mole fraction in the fuel–air mixture) and, at that limit, the adiabatic temperature rise d1 or d2. Ssym is v1/l1 + v2/l2, and Bsym is v1·d1/l1 + v2·d2/l2.

For the temperature rise of a blend, x is the total fuel mole fraction in the fuel–air mixture, and g is the heat released per mole of blend divided by the heat capacity C of one mole of air. The product gas from one mole of mixture has the heat capacity C·(1 + x·t), here with t > 0.
-/

open Real

namespace LimitTemperatureRisesAndAdiabaticTemperature

/-- For two fuels, the mole-fraction mean of the limit temperature rises exceeds their mean with weights proportional to mole fraction over lower limit by v1·v2·(d2 − d1)·(1/l1 − 1/l2)/Ssym, where a negative value means that it is smaller. -/
theorem mole_fraction_mean_sub_limit_weighted_mean (p q l1 l2 d1 d2 v1 v2 Bsym Ssym : ℝ) (hp : 0 < p) (hq : 0 < q) (hl1 : 0 < l1)
    (hl2 : 0 < l2) (hd1 : 0 < d1) (hd2 : 0 < d2) (ev1 : v1 = p / (p + q))
    (ev2 : v2 = q / (p + q)) (eBsym : Bsym = v1 * d1 / l1 + v2 * d2 / l2)
    (eSsym : Ssym = v1 / l1 + v2 / l2) :
    v1 * d1 + v2 * d2 - Bsym / Ssym = v1 * v2 * (d2 - d1) * (1 / l1 - 1 / l2) / Ssym := by
  subst eSsym eBsym ev2 ev1
  field_simp
  ring

/-- The derivative of the blend's temperature rise x·g/(1 + x·t) with respect to the total fuel mole fraction x is g/(1 + x·t)². -/
theorem deriv_temperature_rise_wrt_fuel_fraction (g x t : ℝ) (hg : 0 < g) (hx : 0 < x) (ht : 0 < t) :
    deriv (fun x ↦ x * g / (1 + x * t)) x = g / (1 + x * t) ^ 2 := by
  have hder : HasDerivAt (fun x ↦ x * g / (1 + x * t)) _ x :=
    ((hasDerivAt_id' _).mul_const g).fun_div (((hasDerivAt_id' _).mul_const t).const_add 1) (by positivity)
  rw [hder.deriv]
  ring

end LimitTemperatureRisesAndAdiabaticTemperature
